import Mathlib

/-!
# Pinned photodiode: depletion capacitance and boundary values of an excess electron profile

A pinned photodiode is a one-dimensional p–n–p stack with abrupt junctions, treated in the depletion approximation. At one junction, qs is the elementary charge, es the permittivity, na and nd the acceptor and donor densities, and ps the potential barrier. The depletion region extends xj = √(2·es·na·ps/(qs·nd·(na + nd))) into the n layer and nd·xj/na into the p layer.

Electrons diffuse with diffusivity Ds across the neutral part of a p layer, of thickness Ws. With ξ the distance from the depletion edge, take the optical generation rate as Gs·exp(−aa·ξ), where aa is the absorption coefficient. The excess electron profile considered is

δ(ξ) = d0·(1 − ξ/Ws) + Gs/(Ds·aa²)·[1 − exp(−aa·ξ) − (ξ/Ws)·(1 − exp(−aa·Ws))],

where d0 is the excess density prescribed at the depletion edge. All parameters are positive.
-/

open Real

namespace PinnedPhotodiodeDepletionCapacitanceAndBoundary

/-- The derivative of the depletion charge per unit area, qs·nd·xj, with respect to the barrier ps equals the permittivity divided by the total depletion width xj + nd·xj/na. -/
theorem depletion_capacitance_per_area_eq_permittivity_div_width (qs es na nd ps xj : ℝ) (hqs : 0 < qs) (hes : 0 < es) (hna : 0 < na) (hnd : 0 < nd)
    (hps : 0 < ps) (exj : xj = √(2 * es * na * ps / (qs * nd * (na + nd)))) :
    deriv (fun ps ↦ qs * nd * √(2 * es * na * ps / (qs * nd * (na + nd)))) ps = es / (xj + nd * xj / na) := by
  subst exj
  have hder : HasDerivAt (fun ps ↦ qs * nd * √(2 * es * na * ps / (qs * nd * (na + nd)))) _ ps :=
    ((((hasDerivAt_id' _).const_mul (2 * es * na)).div_const (qs * nd * (na + nd))).sqrt (by positivity)).const_mul (qs * nd)
  rw [hder.deriv]
  field_simp

/-- At the depletion edge ξ = 0, the excess electron profile δ takes the value d0. -/
theorem excess_profile_at_depletion_edge_eq_prescribed_density (Ds Ws Gs aa d0 : ℝ) (hDs : 0 < Ds) (hWs : 0 < Ws) (hGs : 0 < Gs) (haa : 0 < aa)
    (hd0 : 0 < d0) :
    d0 * (1 - 0 / Ws) + Gs / (Ds * aa ^ 2) * (1 - exp ((-aa) * 0) - 0 / Ws * (1 - exp ((-aa) * Ws))) = d0 := by
  norm_num

/-- At the outer boundary ξ = Ws, the excess electron profile vanishes, stated in the form δ(Ws) + d0 = d0. -/
theorem excess_profile_vanishes_at_outer_boundary (Ds Ws Gs aa d0 : ℝ) (hDs : 0 < Ds) (hWs : 0 < Ws) (hGs : 0 < Gs) (haa : 0 < aa)
    (hd0 : 0 < d0) :
    d0 * (1 - Ws / Ws) + Gs / (Ds * aa ^ 2) * (1 - exp ((-aa) * Ws) - Ws / Ws * (1 - exp ((-aa) * Ws))) + d0 = d0 := by
  field_simp
  ring

end PinnedPhotodiodeDepletionCapacitanceAndBoundary
